import Mathlib

/-!
# Steady drift and small field disturbances in a GaAs diode

Electrons drift from the cathode through a uniformly doped n-type GaAs diode. Diffusion is neglected, the cathode field is fixed, and the drift velocity v falls linearly with the field, with slope −μ. The donor density is n₀, the permittivity ε, the elementary charge e, and γ = e n₀ μ/ε. The variable y is γ times the transit time from the cathode. With v_c the velocity at the cathode and J the steady current density, r = J/(e n₀ v_c), and us = v/v_c is the scaled steady velocity.

A small disturbance proportional to exp(s t), with real s, changes the total current density with amplitude J₁ and the field with amplitude E₁, where E₁ = 0 at the cathode. Then b = 1 − s/γ and W = ε γ v E₁/(J₁ v_c), so W/us = ε γ E₁/J₁ is the scaled field disturbance.
-/

open Real

namespace SteadyDriftAndSmallFieldDisturbances

/-- The scaled steady velocity r − (r − 1)eʸ has a derivative with respect to the scaled transit time y equal to the velocity itself minus r. -/
theorem deriv_scaled_steady_velocity (y r : ℝ) (hy : 0 < y) (hr : 0 < r) :
    deriv (fun y ↦ r - (r - 1) * exp y) y = r - (r - 1) * exp y - r := by
  have hder : HasDerivAt (fun y ↦ r - (r - 1) * exp y) _ y :=
    ((hasDerivAt_id' _).exp.const_mul (r - 1)).const_sub r
  rw [hder.deriv]
  ring

/-- The scaled product W of steady velocity and field disturbance, given in closed form, satisfies dW/dy = us + b W. -/
theorem deriv_scaled_velocity_times_field_disturbance (y r b W us : ℝ) (hy : 0 < y) (hr : 0 < r) (hb : 0 < b) (hne : 1 - b ≠ 0)
    (eW : W = r * (exp (b * y) - 1) / b - (r - 1) * (exp y - exp (b * y)) / (1 - b))
    (eus : us = r - (r - 1) * exp y) :
    deriv (fun y ↦ r * (exp (b * y) - 1) / b - (r - 1) * (exp y - exp (b * y)) / (1 - b)) y = us + b * W := by
  subst eus eW
  have hder : HasDerivAt (fun y ↦ r * (exp (b * y) - 1) / b - (r - 1) * (exp y - exp (b * y)) / (1 - b)) _ y :=
    (((((hasDerivAt_id' _).const_mul b).exp.sub_const 1).const_mul r).div_const b).fun_sub ((((hasDerivAt_id' _).exp.fun_sub ((hasDerivAt_id' _).const_mul b).exp).const_mul (r - 1)).div_const (1 - b))
  rw [hder.deriv]
  field_simp
  ring

/-- The scaled field disturbance W/us satisfies the linearised total-current equation d(W/us)/dy + (1 − b − r/us) W/us = 1. -/
theorem scaled_field_disturbance_satisfies_linearised_current_equation (y r b W us : ℝ) (hy : 0 < y) (hr : 0 < r) (hb : 0 < b) (hne : 1 - b ≠ 0)
    (hne1 : r - (r - 1) * exp y ≠ 0) (hne2 : us ≠ 0)
    (eW : W = r * (exp (b * y) - 1) / b - (r - 1) * (exp y - exp (b * y)) / (1 - b))
    (eus : us = r - (r - 1) * exp y) :
    deriv (fun y ↦ (r * (exp (b * y) - 1) / b - (r - 1) * (exp y - exp (b * y)) / (1 - b)) / (r - (r - 1) * exp y)) y + (1 - b - r / us) * W / us = 1 := by
  subst eus eW
  have hder : HasDerivAt (fun y ↦ (r * (exp (b * y) - 1) / b - (r - 1) * (exp y - exp (b * y)) / (1 - b)) / (r - (r - 1) * exp y)) _ y :=
    ((((((hasDerivAt_id' _).const_mul b).exp.sub_const 1).const_mul r).div_const b).fun_sub ((((hasDerivAt_id' _).exp.fun_sub ((hasDerivAt_id' _).const_mul b).exp).const_mul (r - 1)).div_const (1 - b))).fun_div (((hasDerivAt_id' _).exp.const_mul (r - 1)).const_sub r) hne1
  rw [hder.deriv]
  field_simp
  ring

end SteadyDriftAndSmallFieldDisturbances
